import Mathlib

/-!
# Spin Hall magnetoresistance of a metal film on a magnetic insulator

A metal film on a magnetic insulator has thickness tt, spin diffusion length ll, conductivity ss and spin Hall angle th. A uniform electric field EE points along x; zz is the distance from the interface. For magnetisation perpendicular to y, the interface absorbs spin with real mixing conductance per area gg. The spin accumulation (the difference of the spin electrochemical potentials, in volts) is taken as

u(zz) = 2·th·ll·EE·[a·cosh(zz/ll) + (k·a − 1)·sinh(zz/ll)],

with k = 2·ll·gg/ss, a = (C − 1)/(S + k·C), C = cosh(tt/ll), S = sinh(tt/ll). The spin current is −(ss/2)·du/dzz − th·ss·EE.

The thickness-averaged conductivity is ss·(1 + p·F), where p = th²·ll/tt and F = [2(C − 1) + k·S]/(S + k·C). Here f1 stands for F with magnetisation perpendicular to y, and f0 for F with magnetisation along y, where k = 0.
-/

open Real

namespace SpinHallMagnetoresistanceOfAMetal

/-- For the given spin accumulation profile, the spin current at the free surface zz = tt is zero. The equation is written with 1 added to both sides. -/
theorem spin_current_vanishes_at_free_surface (tt ll ss gg th EE : ℝ) (htt : 0 < tt) (hll : 0 < ll) (hss : 0 < ss) (hgg : 0 < gg)
    (hth : 0 < th) (hEE : 0 < EE) :
    (-ss) / 2 * deriv (fun zz ↦ 2 * th * ll * EE * ((cosh (tt / ll) - 1) / (sinh (tt / ll) + 2 * ll * gg / ss * cosh (tt / ll)) * cosh (zz / ll) + (2 * ll * gg / ss * ((cosh (tt / ll) - 1) / (sinh (tt / ll) + 2 * ll * gg / ss * cosh (tt / ll))) - 1) * sinh (zz / ll))) tt - th * ss * EE + 1 = 1 := by
  have hder : HasDerivAt (fun zz ↦ 2 * th * ll * EE * ((cosh (tt / ll) - 1) / (sinh (tt / ll) + 2 * ll * gg / ss * cosh (tt / ll)) * cosh (zz / ll) + (2 * ll * gg / ss * ((cosh (tt / ll) - 1) / (sinh (tt / ll) + 2 * ll * gg / ss * cosh (tt / ll))) - 1) * sinh (zz / ll))) _ tt :=
    ((((hasDerivAt_id' _).div_const ll).cosh.const_mul ((cosh (tt / ll) - 1) / (sinh (tt / ll) + 2 * ll * gg / ss * cosh (tt / ll)))).fun_add (((hasDerivAt_id' _).div_const ll).sinh.const_mul (2 * ll * gg / ss * ((cosh (tt / ll) - 1) / (sinh (tt / ll) + 2 * ll * gg / ss * cosh (tt / ll))) - 1))).const_mul (2 * th * ll * EE)
  rw [hder.deriv]
  field_simp
  ring

/-- The resistivity for magnetisation perpendicular to y minus that for magnetisation along y, in units of 1/ss, is 1/(1 + p·f1) − 1/(1 + p·f0). Its derivative with respect to p at p = 0, with f0 and f1 fixed, equals f0 − f1. -/
theorem resistivity_difference_first_order_coefficient (f0 f1 : ℝ) (hf0 : 0 < f0) (hf1 : 0 < f1) (hne : 1 + 0 * f1 ≠ 0) (hne1 : 1 + 0 * f0 ≠ 0) :
    deriv (fun p ↦ 1 / (1 + p * f1) - 1 / (1 + p * f0)) 0 = f0 - f1 := by
  have hder : HasDerivAt (fun p ↦ 1 / (1 + p * f1) - 1 / (1 + p * f0)) _ 0 :=
    ((hasDerivAt_const _ 1).fun_div (((hasDerivAt_id' _).mul_const f1).const_add 1) (by positivity)).fun_sub ((hasDerivAt_const _ 1).fun_div (((hasDerivAt_id' _).mul_const f0).const_add 1) (by positivity))
  rw [hder.deriv]
  ring

end SpinHallMagnetoresistanceOfAMetal
